import Mathlib

/-!
# Contact resistivity from transfer-length measurements with gap offsets

Contacts on a conducting layer are separated by gaps whose true lengths differ from the nominal ones by offsets. A noise-free, unweighted straight-line fit of resistance against nominal gap gives the sheet resistance and the transfer length, and from them the contact resistivity (sheet resistance times transfer length squared). The current is one-dimensional, the metal is an equipotential, the contacts are semi-infinite, and the sheet resistance is the same under and between them.

L is the true transfer length, D the mean offset (true minus nominal gap), m the mean nominal gap, and q the least-squares slope of the offset against the nominal gap. e1 is the tolerated relative error of the contact resistivity, g1 a value of the offset slope, and t a common factor that scales e1 and g1.
-/

open Real

namespace ContactResistivityFromTransferLengthMeasurements

/-- If the fit returns L + D/2 in place of the transfer length L, the relative error of the contact resistivity at fixed sheet resistance is D/L + (D/(2L))². -/
theorem resistivity_error_of_uniform_offset (L D : ℝ) (hL : 0 < L) (hD : 0 < D) :
    (L + D / 2) ^ 2 / L ^ 2 - 1 = D / L + (D / (2 * L)) ^ 2 := by
  field_simp
  ring

/-- The derivative of the ratio of extracted to true contact resistivity with respect to the offset slope q, at q = 0 and fixed mean offset, is −(1 + D/(2L))(1 + D/(2L) + m/L). -/
theorem deriv_resistivity_ratio_at_zero_offset_slope (L D m : ℝ) (hL : 0 < L) (hD : 0 < D) (hm : 0 < m) :
    deriv (fun q ↦ (1 + (D - q * m) / (2 * L)) ^ 2 / (1 + q)) 0 = (-(1 + D / (2 * L))) * (1 + D / (2 * L) + m / L) := by
  have hder : HasDerivAt (fun q ↦ (1 + (D - q * m) / (2 * L)) ^ 2 / (1 + q)) _ 0 :=
    ((((((hasDerivAt_id' _).mul_const m).const_sub D).div_const (2 * L)).const_add 1).fun_pow 2).fun_div ((hasDerivAt_id' _).const_add 1) (by positivity)
  rw [hder.deriv]
  ring

/-- The square root in the formula for the smallest acceptable transfer length, with tolerated error t·e1 and offset slope t·g1, has the derivative (e1 + g1)/2 with respect to t at t = 0. -/
theorem deriv_sqrt_tolerance_and_slope_factors (e1 g1 : ℝ) (he1 : 0 < e1) (hg1 : 0 < g1) :
    deriv (fun t ↦ √((1 + t * e1) * (1 + t * g1))) 0 = (e1 + g1) / 2 := by
  have hder : HasDerivAt (fun t ↦ √((1 + t * e1) * (1 + t * g1))) _ 0 :=
    ((((hasDerivAt_id' _).mul_const e1).const_add 1).fun_mul (((hasDerivAt_id' _).mul_const g1).const_add 1)).sqrt (by positivity)
  rw [hder.deriv]
  norm_num

/-- The approximate smallest resolvable contact resistivity, divided by the sheet resistance, is ((D − q·m)/(e1 + q))². Its derivative with respect to the offset slope q at q = 0 is −2(D/e1)²(m/D + 1/e1). -/
theorem deriv_approximate_resolution_limit_at_zero_offset_slope (D m e1 : ℝ) (hD : 0 < D) (hm : 0 < m) (he1 : 0 < e1) (hne : e1 + 0 ≠ 0) :
    deriv (fun q ↦ ((D - q * m) / (e1 + q)) ^ 2) 0 = (-2) * (D / e1) ^ 2 * (m / D + 1 / e1) := by
  have hder : HasDerivAt (fun q ↦ ((D - q * m) / (e1 + q)) ^ 2) _ 0 :=
    ((((hasDerivAt_id' _).mul_const m).const_sub D).fun_div ((hasDerivAt_id' _).const_add e1) (by positivity)).fun_pow 2
  rw [hder.deriv]
  grind

end ContactResistivityFromTransferLengthMeasurements
